import Mathlib

/-!
# Response of the relaxed B–F force constant in a harmonic model of BF₃

Planar BF₃, with three bonds of length d at 120°, is modelled by the in-plane harmonic potential

V = (xf/2) Σ rᵢ² + xp Σ_{i<j} rᵢrⱼ + (xh/2) Σ sᵢ² + xg Σ rᵢsᵢ,

where rᵢ is the stretch of bond i and sᵢ is d times the increase of the opposite angle. The constants xf (stretch), xp (stretch–stretch coupling), xh (bend) and xg (stretch–bend coupling) are all taken positive here.

The symmetric stretch has force constant xa = xf + 2·xp; the degenerate stretch with relaxed angles has xb = xf − xp − xg²/xh. Stretching bond 1 while the other coordinates relax gives the stiffness k = 3·xa·xb/(2·xa + xb), taken as given, with nonzero denominator. Per unit stretch of bond 1, the other bonds each change by xr = (xb − xa)/(2·xa + xb), and s₁ equals xs = −2·xg·(1 − xr)/(3·xh).
-/

open Real

namespace ResponseOfTheRelaxedBF

/-- The derivative of the relaxed bond stiffness k with respect to the bending constant xh, at fixed xf, xp and xg, equals (3/2)·xs², where xs is d times the change of the opposite angle per unit stretch of the bond. -/
theorem relaxed_stiffness_deriv_bend_constant (xf xp xh xg xa xb xr xs : ℝ) (hxf : 0 < xf) (hxp : 0 < xp) (hxh : 0 < xh) (hxg : 0 < xg)
    (hne : 2 * xa + xb ≠ 0) (hne1 : 2 * (xf + 2 * xp) + (xf - xp - xg ^ 2 / xh) ≠ 0)
    (exa : xa = xf + 2 * xp) (exb : xb = xf - xp - xg ^ 2 / xh)
    (exr : xr = (xb - xa) / (2 * xa + xb)) (exs : xs = (-2) * xg * (1 - xr) / (3 * xh)) :
    deriv (fun xh ↦ 3 * (xf + 2 * xp) * (xf - xp - xg ^ 2 / xh) / (2 * (xf + 2 * xp) + (xf - xp - xg ^ 2 / xh))) xh = 3 * xs ^ 2 / 2 := by
  subst exs exr exb exa
  have hder : HasDerivAt (fun xh ↦ 3 * (xf + 2 * xp) * (xf - xp - xg ^ 2 / xh) / (2 * (xf + 2 * xp) + (xf - xp - xg ^ 2 / xh))) _ xh :=
    ((((hasDerivAt_const _ (xg ^ 2)).fun_div (hasDerivAt_id' _) (by positivity)).const_sub (xf - xp)).const_mul (3 * (xf + 2 * xp))).fun_div ((((hasDerivAt_const _ (xg ^ 2)).fun_div (hasDerivAt_id' _) (by positivity)).const_sub (xf - xp)).const_add (2 * (xf + 2 * xp))) hne1
  rw [hder.deriv]
  grind

/-- The derivative of the relaxed bond stiffness k with respect to the stretch–stretch coupling xp, at fixed xf, xh and xg, equals 2·xr·(2 + xr), where xr is the change in length of each other bond per unit stretch of the bond. -/
theorem relaxed_stiffness_deriv_stretch_coupling (xf xp xh xg xa xb xr : ℝ) (hxf : 0 < xf) (hxp : 0 < xp) (hxh : 0 < xh) (hxg : 0 < xg)
    (hne : 2 * xa + xb ≠ 0) (hne1 : 2 * (xf + 2 * xp) + (xf - xp - xg ^ 2 / xh) ≠ 0)
    (exa : xa = xf + 2 * xp) (exb : xb = xf - xp - xg ^ 2 / xh)
    (exr : xr = (xb - xa) / (2 * xa + xb)) :
    deriv (fun xp ↦ 3 * (xf + 2 * xp) * (xf - xp - xg ^ 2 / xh) / (2 * (xf + 2 * xp) + (xf - xp - xg ^ 2 / xh))) xp = 2 * xr * (2 + xr) := by
  subst exr exb exa
  have hder : HasDerivAt (fun xp ↦ 3 * (xf + 2 * xp) * (xf - xp - xg ^ 2 / xh) / (2 * (xf + 2 * xp) + (xf - xp - xg ^ 2 / xh))) _ xp :=
    (((((hasDerivAt_id' _).const_mul 2).const_add xf).const_mul 3).fun_mul (((hasDerivAt_id' _).const_sub xf).sub_const (xg ^ 2 / xh))).fun_div (((((hasDerivAt_id' _).const_mul 2).const_add xf).const_mul 2).fun_add (((hasDerivAt_id' _).const_sub xf).sub_const (xg ^ 2 / xh))) hne1
  rw [hder.deriv]
  grind

end ResponseOfTheRelaxedBF
